import Mathlib

/-!
# Order of bifluoride in free HF in a water film, with the self-ionisation of water

A water film holds free, undissociated HF at a concentration y fixed by the gas above it. The film is an ideal, electrically neutral solution at fixed temperature whose only ions are H⁺, F⁻, HF₂⁻ and OH⁻. The equilibrium constants are k1 = [H⁺][F⁻]/y, k2 = [HF₂⁻]/(y[F⁻]) and kw = [H⁺][OH⁻]. They do not depend on y, and all four quantities are positive.

Neutrality and these equilibria give [H⁺]² = k1·y·(1 + k2·y) + kw and [HF₂⁻] = k1·k2·y²/[H⁺]; these expressions are taken as given. The pure number δ = kw/(k1·y·(1 + k2·y)) is the relative increase of [H⁺]² due to the self-ionisation of water. In the theorems, log is the natural logarithm, and y times the derivative with respect to y of a quantity's logarithm is that quantity's logarithmic slope, or local order in free HF.
-/

open Real

namespace OrderOfBifluorideInFreeHf

/-- The self-ionisation correction δ = kw/(k1·y·(1 + k2·y)) has the logarithmic slope d ln δ / d ln y = −(1 + 2·k2·y)/(1 + k2·y) with respect to the free HF concentration y. -/
theorem log_slope_of_self_ionisation_correction (y k1 k2 kw : ℝ) (hy : 0 < y) (hk1 : 0 < k1) (hk2 : 0 < k2) (hkw : 0 < kw) :
    y * deriv (fun y ↦ log (kw / (k1 * y * (1 + k2 * y)))) y = (-(1 + 2 * k2 * y)) / (1 + k2 * y) := by
  have hder : HasDerivAt (fun y ↦ log (kw / (k1 * y * (1 + k2 * y)))) _ y :=
    ((hasDerivAt_const _ kw).fun_div (((hasDerivAt_id' _).const_mul k1).fun_mul (((hasDerivAt_id' _).const_mul k2).const_add 1)) (by positivity)).log (by positivity)
  rw [hder.deriv]
  field_simp
  ring

/-- The bifluoride concentration with hydroxide included, k1·k2·y²/√(k1·y·(1 + k2·y) + kw), has the local order 1 + 1/(2(1 + k2·y)) + [δ/(1 + δ)]·(1 + 2·k2·y)/(2(1 + k2·y)) in the free HF concentration y, where δ = kw/(k1·y·(1 + k2·y)). -/
theorem bifluoride_order_with_self_ionisation (y k1 k2 kw : ℝ) (hy : 0 < y) (hk1 : 0 < k1) (hk2 : 0 < k2) (hkw : 0 < kw) :
    y * deriv (fun y ↦ log (k1 * k2 * y ^ 2 / √(k1 * y * (1 + k2 * y) + kw))) y = 1 + 1 / (2 * (1 + k2 * y)) + kw / (k1 * y * (1 + k2 * y)) / (1 + kw / (k1 * y * (1 + k2 * y))) * (1 + 2 * k2 * y) / (2 * (1 + k2 * y)) := by
  have hder : HasDerivAt (fun y ↦ log (k1 * k2 * y ^ 2 / √(k1 * y * (1 + k2 * y) + kw))) _ y :=
    ((((hasDerivAt_id' _).fun_pow 2).const_mul (k1 * k2)).fun_div (((((hasDerivAt_id' _).const_mul k1).fun_mul (((hasDerivAt_id' _).const_mul k2).const_add 1)).add_const kw).sqrt (by positivity)) (by positivity)).log (by positivity)
  rw [hder.deriv]
  field_simp
  rw [Real.sq_sqrt (by positivity)]
  ring

end OrderOfBifluorideInFreeHf
